import Mathlib

/-!
# Chlorine poisoning of hydrogen dissociation on nickel

During the reduction of NiCl₂ by hydrogen, HCl puts chlorine on the exposed nickel. The metal has equivalent sites, each empty (*) or holding one chlorine atom; adsorbed hydrogen is neglected and chlorine atoms do not interact. The gases are ideal, the temperature is fixed, and the exchange * + HCl ⇌ Cl* + ½ H₂ is equilibrated with equilibrium constant Kx. H₂ dissociates on two adjacent empty sites.

P and Q are the pressures of H₂ and HCl, each divided by the standard pressure of 100 kPa. cov = Kx·Q/(√P + Kx·Q) is the fraction of sites covered by chlorine. rate = kf·P²/(√P + Kx·Q)² is the number of forward dissociation events per site and unit time, and kf is its value on a chlorine-free surface at P = 1.
-/

open Real

namespace ChlorinePoisoningOfHydrogenDissociationOn

/-- The reaction order of forward H₂ dissociation in HCl, the derivative of the logarithm of the rate with respect to ln Q at fixed P, is −2 times the chlorine coverage. -/
theorem hcl_order_eq_neg_two_mul_coverage (P Q Kx kf cov : ℝ) (hP : 0 < P) (hQ : 0 < Q) (hKx : 0 < Kx) (hkf : 0 < kf)
    (ecov : cov = Kx * Q / (√P + Kx * Q)) :
    Q * deriv (fun Q ↦ log (kf * P ^ 2 / (√P + Kx * Q) ^ 2)) Q = (-2) * cov := by
  subst ecov
  have hder : HasDerivAt (fun Q ↦ log (kf * P ^ 2 / (√P + Kx * Q) ^ 2)) _ Q :=
    ((hasDerivAt_const _ (kf * P ^ 2)).fun_div ((((hasDerivAt_id' _).const_mul Kx).const_add (√P)).fun_pow 2) (by positivity)).log (by positivity)
  rw [hder.deriv]
  field_simp
  ring

/-- The forward dissociation rate divided by the limiting law for strong poisoning, kf·P²/(Kx·Q)², equals the square of the chlorine coverage. -/
theorem rate_div_strong_poisoning_rate_eq_coverage_sq (P Q Kx kf cov rate : ℝ) (hP : 0 < P) (hQ : 0 < Q) (hKx : 0 < Kx) (hkf : 0 < kf)
    (ecov : cov = Kx * Q / (√P + Kx * Q)) (erate : rate = kf * P ^ 2 / (√P + Kx * Q) ^ 2) :
    rate / (kf * P ^ 2 / (Kx * Q) ^ 2) = cov ^ 2 := by
  subst erate ecov
  field_simp

end ChlorinePoisoningOfHydrogenDissociationOn
